import Mathlib

/-!
# The GW hole Green's function of a level coupled to one plasmon

An electron level, when empty, couples with strength g to one plasmon mode of energy w (ħ = 1, zero temperature). The frequency x is measured from the bare level, u stands for 1/x, and b = g²/w² is the dimensionless coupling. With the pole of the starting Green's function at x = δ, the GW self-energy is Σ = g²/(x + D), where D = w − δ. Dyson's equation gives the approximate hole Green's function 1/(x − Σ). These forms are premises. The bare start has δ = 0 and starting function G₀ = 1/x. The aligned start puts the starting pole at the resulting quasiparticle pole, so δ = bw. The theorems are algebraic identities for positive g, D, w, b, u and nonzero denominators.
-/

open Real

namespace TheGwHoleGreenSFunction

/-- With the GW self-energy g²/(x + D), the Dyson Green's function equals x + D divided by the quadratic x² + Dx − g². -/
theorem dyson_green_function_as_rational_function (g D x : ℝ) (hg : 0 < g) (hD : 0 < D) (hne : x - g ^ 2 / (x + D) ≠ 0) (hne1 : x + D ≠ 0)
    (hne2 : x ^ 2 + D * x - g ^ 2 ≠ 0) :
    1 / (x - g ^ 2 / (x + D)) = (x + D) / (x ^ 2 + D * x - g ^ 2) := by
  field_simp

/-- For the aligned start, where D = (1 − b)w and g² = bw², the Dyson Green's function is the sum of two pole terms: the quasiparticle at x = bw with weight 1/(1 + b), and a second pole at x = −w with weight b/(1 + b). -/
theorem aligned_dyson_green_function_has_two_poles (w b x : ℝ) (hw : 0 < w) (hb : 0 < b) (hne : x - b * w ^ 2 / (x + (1 - b) * w) ≠ 0)
    (hne1 : x + (1 - b) * w ≠ 0) (hne2 : x - b * w ≠ 0) (hne3 : x + w ≠ 0) :
    1 / (x - b * w ^ 2 / (x + (1 - b) * w)) = 1 / (1 + b) / (x - b * w) + b / (1 + b) / (x + w) := by
  grind

/-- Written in the inverse frequency u = 1/x, the product of x and the Dyson Green's function equals (1 + Du)/(1 + Du − g²u²). -/
theorem frequency_times_dyson_green_function_in_inverse_frequency (g D u : ℝ) (hg : 0 < g) (hD : 0 < D) (hu : 0 < u)
    (hne : 1 / u - g ^ 2 / (1 / u + D) ≠ 0) (hne1 : 1 + D * u - g ^ 2 * u ^ 2 ≠ 0) :
    1 / (1 / u - g ^ 2 / (1 / u + D)) / u = (1 + D * u) / (1 + D * u - g ^ 2 * u ^ 2) := by
  field_simp

/-- For the bare start, the term of order g² in the Green's function, G₀ΣG₀ = bw²/[x²(x + w)], splits into a double pole at x = 0 with coefficient bw, a simple pole at x = 0 with residue −b, and a simple pole at x = −w with residue b. -/
theorem bare_start_second_order_term_partial_fractions (w b x : ℝ) (hw : 0 < w) (hb : 0 < b) (hne : x ^ 2 * (x + w) ≠ 0) (hne1 : x ^ 2 ≠ 0)
    (hne2 : x ≠ 0) (hne3 : x + w ≠ 0) :
    b * w ^ 2 / (x ^ 2 * (x + w)) = b * w / x ^ 2 - b / x + b / (x + w) := by
  field_simp
  ring

end TheGwHoleGreenSFunction
